import Mathlib

/-!
# Localized vibrations of a carbon pair in a silicon chain

Two neighbouring carbon atoms replace silicon in a long silicon chain. The atoms move along the chain, joined by harmonic nearest-neighbour springs; K is the Si–Si force constant. In a localized mode above the silicon band, the displacements of successive silicon atoms alternate in sign and shrink by the factor x, with 0 < x < 1. The reduced frequency Ω is the mode frequency divided by that of the band top, and Ω² = (2 + x + 1/x)/4 = (1 + x)²/(4x). The carbons move either in phase or in opposition. The symbol m is the carbon mass divided by the silicon mass, and p is the Si–C force constant divided by K.
-/

open Real

namespace LocalizedVibrationsOfACarbonPair

/-- For a localized mode with decay factor x, where 1/Ω² = 4x/(1 + x)², the quantity 1 − 1/Ω² is the square of (1 − x)/(1 + x). -/
theorem one_sub_inv_sq_frequency_eq_sq (x : ℝ) (hx : 0 < x) :
    1 - 4 * x / (1 + x) ^ 2 = ((1 - x) / (1 + x)) ^ 2 := by
  field_simp
  ring

/-- The magnitude of the end silicon atom's displacement per unit force, x/(1 + x) in units of 1/K, equals (1 − t)/2 with t = (1 − x)/(1 + x). -/
theorem chain_end_compliance_eq (x : ℝ) (hx : 0 < x) :
    x / (1 + x) = (1 - (1 - x) / (1 + x)) / 2 := by
  field_simp
  ring

/-- At the band top, Ω = 1, the formula that gives the Si–C force constant (in units of K) from the in-phase mode takes the value 4m/(1 + 2m). -/
theorem si_c_force_constant_at_band_top (m : ℝ) (hm : 0 < m) (hne : (1 - √(1 - 1 / 1 ^ 2)) / 2 + 1 / (4 * m * 1 ^ 2) ≠ 0) :
    1 / ((1 - √(1 - 1 / 1 ^ 2)) / 2 + 1 / (4 * m * 1 ^ 2)) = 4 * m / (1 + 2 * m) := by
  field_simp
  ring

/-- At the band top, Ω = 1, the formula that gives the C–C force constant (in units of K) from the opposed mode takes the value 2m − p/(2 − p). -/
theorem c_c_force_constant_at_band_top (p m : ℝ) (hp : 0 < p) (hm : 0 < m) (hne : 2 * (1 / p - (1 - √(1 - 1 / 1 ^ 2)) / 2) ≠ 0)
    (hne1 : 2 - p ≠ 0) :
    2 * m * 1 ^ 2 - 1 / (2 * (1 / p - (1 - √(1 - 1 / 1 ^ 2)) / 2)) = 2 * m - p / (2 - p) := by
  grind

/-- For a single altered bond in a chain of equal masses, with force constant g = (1 + 1/x)/2 in units of K, the squared reduced frequency of the localized mode with decay factor x equals g²/(2g − 1). -/
theorem single_altered_bond_sq_frequency (x : ℝ) (hx : 0 < x) (hne : 2 * ((1 + 1 / x) / 2) - 1 ≠ 0) :
    (2 + x + 1 / x) / 4 = ((1 + 1 / x) / 2) ^ 2 / (2 * ((1 + 1 / x) / 2) - 1) := by
  field_simp
  ring

/-- For the localized mode with the carbons at rest, whose decay factor is 1/(p − 1), the squared reduced frequency equals p²/(4(p − 1)). -/
theorem carbons_at_rest_sq_frequency (p : ℝ) (hp : 0 < p) (hne : p - 1 ≠ 0) (hne1 : 4 * (p - 1) ≠ 0) :
    (2 + 1 / (p - 1) + (p - 1)) / 4 = p ^ 2 / (4 * (p - 1)) := by
  field_simp
  ring

end LocalizedVibrationsOfACarbonPair
